import Mathlib

/-!
# Dissociation pressure of ammonium fluorosilicate in a closed vessel

Solid ammonium fluorosilicate is in equilibrium with its gases in a closed, initially evacuated vessel: (NH₄)₂SiF₆(s) ⇌ SiF₄ + 2 NH₃ + 2 HF. The solid has unit activity and the gases are ideal, so the equilibrium constant is K = p(SiF₄)·p(HF)²·p(NH₃)². P is the total pressure. Gas from the salt alone has partial pressures in the ratio 1 : 2 : 2. If extra ammonia is present, ee is the fraction of P due to ammonia beyond the stoichiometric share.

With constant reaction enthalpy ΔH and entropy, the pressure above the salt alone follows ln(P/p°) = aa − bb/T. Here p° is the standard pressure, T the true temperature, aa the intercept, and bb = ΔH/(5R) the negative of the slope against 1/T, with R the gas constant. x is a thermometer reading that is too high by v, so T = x − v.
-/

open Real

namespace DissociationPressureOfAmmoniumFluorosilicateIn

/-- For partial pressures P/5 of SiF₄ and 2P/5 each of HF and NH₃, the mass-action product equals 16(P/5)⁵. -/
theorem mass_action_product_of_stoichiometric_gas (P : ℝ) (hP : 0 < P) :
    P / 5 * (2 * P / 5) ^ 2 * (2 * P / 5) ^ 2 = 16 * (P / 5) ^ 5 := by
  ring

/-- At a fixed thermometer reading x, the derivative of the logarithmic pressure aa − bb/(x − v) with respect to the thermometer error v is −bb/x² at v = 0. -/
theorem log_pressure_derivative_wrt_thermometer_error (x aa bb : ℝ) (hx : 0 < x) (haa : 0 < aa) (hbb : 0 < bb) (hne : x - 0 ≠ 0) :
    deriv (fun v ↦ aa - bb / (x - v)) 0 = (-bb) / x ^ 2 := by
  have hder : HasDerivAt (fun v ↦ aa - bb / (x - v)) _ 0 :=
    ((hasDerivAt_const _ bb).fun_div ((hasDerivAt_id' _).const_sub x) (by positivity)).const_sub aa
  rw [hder.deriv]
  ring

/-- For partial pressures P(1 − ee)/5 of SiF₄, 2P(1 − ee)/5 of HF and 2P(1 − ee)/5 + ee·P of NH₃, the mass-action product equals 16(P/5)⁵(1 − ee)³(1 + 3·ee/2)². -/
theorem mass_action_product_with_excess_ammonia (P ee : ℝ) (hP : 0 < P) (hee : 0 < ee) :
    P * (1 - ee) / 5 * (2 * P * (1 - ee) / 5) ^ 2 * (2 * P * (1 - ee) / 5 + ee * P) ^ 2 = 16 * (P / 5) ^ 5 * (1 - ee) ^ 3 * (1 + 3 * ee / 2) ^ 2 := by
  ring

end DissociationPressureOfAmmoniumFluorosilicateIn
